import Mathlib

/-!
# Shell quartet counting and d-shell Gaussian averages for the Fock matrix of SF₆

The two-electron Fock matrix of octahedral SF₆ is assembled from one shell quartet per symmetry orbit. A quartet is an unordered pair of unordered pairs of shells, repeats allowed. For a symmetry operation R, fa, fb and fc count the shells fixed by R, R² and R⁴. A pair is fixed if its members are both fixed or exchanged.

Coulomb and exchange integrals between sulfur d Gaussians and a fluorine s Gaussian on the z axis reduce to Gaussian averages in scaled coordinates with mean (0,0,√cc). Here v is, per component, one electron's variance (Coulomb) or the two electrons' covariance (exchange). W0, W1 and W2 are averages of the product of two copies of (2z²−x²−y²)/(2√3), xz and xy respectively (axial angular momentum 0, 1, 2); their closed forms are premises. The combination 3·W0−4·W1+W2 enters the e_g–t₂g splitting.
-/

open Real

namespace ShellQuartetCountingAndDShell

/-- The number fa(fa + 1)/2 of pairs of fixed shells and the number (fb − fa)/2 of pairs of exchanged shells add up to (fa² + fb)/2. -/
theorem fixed_pair_count_simplifies (fa fb : ℝ) (hfa : 0 < fa) (hfb : 0 < fb) :
    fa * (fa + 1) / 2 + (fb - fa) / 2 = (fa ^ 2 + fb) / 2 := by
  ring

/-- The expression (fa⁴ + 2·fa²·fb + 3·fb² + 2·fc)/8 for the number of fixed quartets equals the pair rule (x² + y)/2 evaluated at x = (fa² + fb)/2 and y = (fb² + fc)/2, the counts of pairs fixed by R and by R². -/
theorem fixed_quartet_count_eq_pair_rule_applied_twice (fa fb fc : ℝ) (hfa : 0 < fa) (hfb : 0 < fb) (hfc : 0 < fc) :
    ((1 * fa) ^ 4 + 2 * (1 * fa) ^ 2 * 1 * fb + 3 * (1 * fb) ^ 2 + 2 * 1 * fc) / 8 = (((fa ^ 2 + fb) / 2) ^ 2 + (fb ^ 2 + fc) / 2) / 2 := by
  ring

/-- For W0 = v² + 4·v·cc/3 + cc²/3, W1 = v² + v·cc and W2 = v², the combination 3·W0 − 4·W1 + W2 equals cc², independent of the variance or covariance v. -/
theorem splitting_combination_of_gaussian_averages_eq_cc_sq (v cc W0 W1 W2 : ℝ) (hv : 0 < v) (hcc : 0 < cc)
    (eW0 : W0 = v ^ 2 + 4 * v * cc / 3 + cc ^ 2 / 3) (eW1 : W1 = v ^ 2 + v * cc)
    (eW2 : W2 = v ^ 2) :
    3 * W0 - 4 * W1 + W2 = cc ^ 2 := by
  subst eW2 eW1 eW0
  ring

end ShellQuartetCountingAndDShell
